import Mathlib

/-!
# Minimum selectivity for polishing a titanium nitride liner off silicon nitride

In this model, a titanium nitride liner on silicon nitride is polished away. Hs is its nominal thickness, Rs its nominal removal rate and Ss the uniform selectivity (liner rate over silicon nitride rate). A site has liner thickness xs·Hs and constant liner rate ks·Rs. All combinations with |xs−1| ≤ us and |ks−1| ≤ vs occur, the relative half-ranges us and vs being below 1. After the common polishing time ts, a cleared site has lost the silicon nitride thickness D = (ks·Rs·ts−xs·Hs)/Ss. The thick, slow site clears last, at t* = Hs(1+us)/(Rs(1−vs)). The thin, fast site loses most, reaching the permitted loss Ls at t_max = (Ss·Ls+(1−us)Hs)/((1+vs)Rs). With overpolish fraction p, so that ts = (1+p)t*, the loss budget requires (1+vs)/(1−vs) ≤ Ks, where Ks = (Ss·Ls/Hs+1−us)/((1+p)(1+us)).
-/

open Real

namespace MinimumSelectivityForPolishingATitanium

/-- The derivative of the silicon nitride loss D at a cleared site with respect to the rate factor ks is Rs·ts/Ss. -/
theorem nitride_loss_deriv_rate_factor (Hs Rs Ss ts ks xs : ℝ) (hHs : 0 < Hs) (hRs : 0 < Rs) (hSs : 0 < Ss) (hts : 0 < ts)
    (hks : 0 < ks) (hxs : 0 < xs) :
    deriv (fun ks ↦ (ks * Rs * ts - xs * Hs) / Ss) ks = Rs * ts / Ss := by
  have hder : HasDerivAt (fun ks ↦ (ks * Rs * ts - xs * Hs) / Ss) _ ks :=
    ((((hasDerivAt_id' _).mul_const Rs).mul_const ts).sub_const (xs * Hs)).div_const Ss
  rw [hder.deriv]
  ring

/-- The derivative of the silicon nitride loss D at a cleared site with respect to the thickness factor xs is −Hs/Ss. -/
theorem nitride_loss_deriv_thickness_factor (Hs Rs Ss ts ks xs : ℝ) (hHs : 0 < Hs) (hRs : 0 < Rs) (hSs : 0 < Ss) (hts : 0 < ts)
    (hks : 0 < ks) (hxs : 0 < xs) :
    deriv (fun xs ↦ (ks * Rs * ts - xs * Hs) / Ss) xs = (-Hs) / Ss := by
  have hder : HasDerivAt (fun xs ↦ (ks * Rs * ts - xs * Hs) / Ss) _ xs :=
    (((hasDerivAt_id' _).mul_const Hs).const_sub (ks * Rs * ts)).div_const Ss
  rw [hder.deriv]
  ring

/-- The expression (1+us)(1+vs)/(1−vs) − (1−us), which is the loss of the thin, fast site at time t* in units of Hs/Ss, equals 2(us+vs)/(1−vs). -/
theorem loss_factor_at_clearing_time_simplifies (us vs : ℝ) (hus : 0 < us) (hvs : 0 < vs) (hne : 1 - vs ≠ 0) :
    (1 + us) * (1 + vs) / (1 - vs) - (1 - us) = 2 * (us + vs) / (1 - vs) := by
  field_simp
  ring

/-- The difference t_max − t* between the latest stopping time and the clearing time equals Ls(Ss−S_min)/((1+vs)Rs), where S_min = (Hs/Ls)·2(us+vs)/(1−vs) is the minimum selectivity without overpolish. -/
theorem polishing_window_width (Hs Rs Ss Ls us vs : ℝ) (hHs : 0 < Hs) (hRs : 0 < Rs) (hSs : 0 < Ss) (hLs : 0 < Ls)
    (hus : 0 < us) (hvs : 0 < vs) (hne : Rs * (1 - vs) ≠ 0) (hne1 : 1 - vs ≠ 0) :
    (Ss * Ls + (1 - us) * Hs) / ((1 + vs) * Rs) - Hs * (1 + us) / (Rs * (1 - vs)) = Ls * (Ss - Hs / Ls * 2 * (us + vs) / (1 - vs)) / ((1 + vs) * Rs) := by
  field_simp
  ring

/-- The ratio (1+vs)/(1−vs) of the fastest to the slowest removal rate has the derivative 2/(1−vs)² with respect to the rate half-range vs. -/
theorem rate_ratio_deriv_half_range (vs : ℝ) (hvs : 0 < vs) (hne : 1 - vs ≠ 0) (hne1 : (1 - vs) ^ 2 ≠ 0) :
    deriv (fun vs ↦ (1 + vs) / (1 - vs)) vs = 2 / (1 - vs) ^ 2 := by
  have hder : HasDerivAt (fun vs ↦ (1 + vs) / (1 - vs)) _ vs :=
    ((hasDerivAt_id' _).const_add 1).fun_div ((hasDerivAt_id' _).const_sub 1) hne
  rw [hder.deriv]
  ring

/-- At the rate half-range vs = (Ks−1)/(Ks+1), the ratio (1+vs)/(1−vs) equals the bound Ks. -/
theorem rate_ratio_equals_bound_at_limiting_half_range (Ks : ℝ) (hKs : 0 < Ks) (hne : 1 - (Ks - 1) / (Ks + 1) ≠ 0) :
    (1 + (Ks - 1) / (Ks + 1)) / (1 - (Ks - 1) / (Ks + 1)) = Ks := by
  field_simp
  ring

end MinimumSelectivityForPolishingATitanium
